import Mathlib

/-!
# Beta function identities for changes of renormalisation scheme in QED

In QED with Nn unit-charge Dirac fermions, the coupling α = e²/(4π) obeys μ dα/dμ = β(α) = B0·α²+B1·α³+B2·α⁴+…, with β smooth and mass independent. The MS-bar values B0 = 2Nn/(3π) and B1 = Nn/(2π²) are taken as given. Write K = B1/B0 and Q = B2/B0; x is a value of the coupling.

For the three-term beta function β(x) = B0·x²·Dg, with Dg = 1+K·x+Q·x², the quantity hg = 1/β−1/(B0·x²)+K/(B0·x) is 1/β minus its singular part at zero coupling.

A change of scheme α ↦ α+C1·α²+c₂·α³+… preserves B0 and B1 and turns B2 into B2−B1·C1+B0·(c₂−C1²). In a 't Hooft scheme all coefficients after B1 vanish. The new coupling under a cubic change of scheme is fq = x·gq, where gq = 1+U·x+V·x², so U and V stand for C1 and c₂.
-/

open Real

namespace BetaFunctionIdentitiesForChangesOf

/-- In QED the ratio B1/B0 of the two-loop to the one-loop coefficient is 3/(4π) for every positive number Nn of fermions. -/
theorem qed_b1_div_b0 (Nn : ℝ) (hNn : 0 < Nn) :
    Nn / (2 * π ^ 2) / (2 * Nn / (3 * π)) = 3 / (4 * π) := by
  field_simp
  ring

/-- In QED with Nn > 0 fermions, the ratio B1/B0² equals 9/(8Nn). -/
theorem qed_b1_div_b0_sq (Nn : ℝ) (hNn : 0 < Nn) :
    Nn / (2 * π ^ 2) / (2 * Nn / (3 * π)) ^ 2 = 9 / (8 * Nn) := by
  field_simp
  ring

/-- For positive x, B0, K, Q, U and V, the combination 1/β − (dfq/dx)/(B0·fq²) + (K/B0)·(dfq/dx)/fq equals hg plus two rational terms whose denominators contain x only through gq. -/
theorem singular_terms_cancel_under_cubic_scheme_change (x B0 K Q U V Dg gq fq hg : ℝ) (hx : 0 < x) (hB0 : 0 < B0) (hK : 0 < K) (hQ : 0 < Q)
    (hU : 0 < U) (hV : 0 < V) (eDg : Dg = 1 + K * x + Q * x ^ 2)
    (egq : gq = 1 + U * x + V * x ^ 2) (efq : fq = x * gq)
    (ehg : hg = 1 / (B0 * x ^ 2 * Dg) - 1 / (B0 * x ^ 2) + K / (B0 * x)) :
    1 / (B0 * x ^ 2 * Dg) - deriv (fun x ↦ x * (1 + U * x + V * x ^ 2)) x / (B0 * fq ^ 2) + K / B0 * deriv (fun x ↦ x * (1 + U * x + V * x ^ 2)) x / fq = hg - (V - U ^ 2 - 2 * U * V * x - V ^ 2 * x ^ 2) / (B0 * gq ^ 2) + K / B0 * (U + 2 * V * x) / gq := by
  subst ehg efq egq eDg
  have hder : HasDerivAt (fun x ↦ x * (1 + U * x + V * x ^ 2)) _ x :=
    (hasDerivAt_id' _).fun_mul ((((hasDerivAt_id' _).const_mul U).const_add 1).fun_add (((hasDerivAt_id' _).fun_pow 2).const_mul V))
  rw [hder.deriv]
  field_simp
  ring

/-- For positive B0 and B1, the choice c₂ = C1² + (B1/B0)·C1 − B2/B0 gives B1·C1 − B0·(c₂ − C1²) = B2, so the expression for the three-loop coefficient in the new scheme vanishes. -/
theorem t_hooft_cubic_coefficient_cancels_b2 (B0 B1 B2 C1 : ℝ) (hB0 : 0 < B0) (hB1 : 0 < B1) :
    B1 * C1 - B0 * (C1 ^ 2 + B1 / B0 * C1 - B2 / B0 - C1 ^ 2) = B2 := by
  field_simp
  ring

/-- For positive x, B0 and K, the derivative of 1/(B0·x) + (K/B0)·ln[B0·x/(1 + K·x)] with respect to the coupling x is minus the reciprocal of the 't Hooft beta function B0·x²·(1 + K·x). -/
theorem t_hooft_log_scale_deriv_eq_neg_inv_beta (x B0 K : ℝ) (hx : 0 < x) (hB0 : 0 < B0) (hK : 0 < K) :
    deriv (fun x ↦ 1 / (B0 * x) + K / B0 * log (B0 * x / (1 + K * x))) x = (-1) / (B0 * x ^ 2 * (1 + K * x)) := by
  have hder : HasDerivAt (fun x ↦ 1 / (B0 * x) + K / B0 * log (B0 * x / (1 + K * x))) _ x :=
    ((hasDerivAt_const _ 1).fun_div ((hasDerivAt_id' _).const_mul B0) (by positivity)).fun_add (((((hasDerivAt_id' _).const_mul B0).fun_div (((hasDerivAt_id' _).const_mul K).const_add 1) (by positivity)).log (by positivity)).const_mul (K / B0))
  rw [hder.deriv]
  field_simp
  ring

/-- For positive x, B0, K and Q, the regular part hg of the reciprocal of the three-term beta function satisfies B0·hg = (K² − Q + K·Q·x)/Dg. -/
theorem regular_part_of_inv_beta_closed_form (x B0 K Q Dg hg : ℝ) (hx : 0 < x) (hB0 : 0 < B0) (hK : 0 < K) (hQ : 0 < Q)
    (eDg : Dg = 1 + K * x + Q * x ^ 2)
    (ehg : hg = 1 / (B0 * x ^ 2 * Dg) - 1 / (B0 * x ^ 2) + K / (B0 * x)) :
    B0 * hg = (K ^ 2 - Q + K * Q * x) / Dg := by
  subst ehg eDg
  field_simp
  ring

/-- For positive x, K and Q, the numerator K² − Q + K·Q·x of B0·hg equals K/2 times the derivative of 1 + K·x + Q·x² with respect to x, plus the constant (K² − 2Q)/2. -/
theorem regular_part_numerator_split (x K Q : ℝ) (hx : 0 < x) (hK : 0 < K) (hQ : 0 < Q) :
    K / 2 * deriv (fun x ↦ 1 + K * x + Q * x ^ 2) x + (K ^ 2 - 2 * Q) / 2 = K ^ 2 - Q + K * Q * x := by
  have hder : HasDerivAt (fun x ↦ 1 + K * x + Q * x ^ 2) _ x :=
    (((hasDerivAt_id' _).const_mul K).const_add 1).fun_add (((hasDerivAt_id' _).fun_pow 2).const_mul Q)
  rw [hder.deriv]
  ring

end BetaFunctionIdentitiesForChangesOf
